import Mathlib

/-!
# Total pumping capacitance and stage number of a Dickson charge pump

A Dickson pump with n stages and equal pumping capacitors C raises a supply V_DD to V_out, delivering current I_out at clock frequency f. Switches are ideal, the steady state is periodic, and stray capacitance is absent unless stated. Write mv = V_out/V_DD − 1 > 0 and C₀ = I_out/(f·V_DD). Charge balance gives, for n > mv, the total pumping capacitance in units of C₀ as g = n²/(n−mv); the efficiency is (mv+1)/(n+1). These formulas are premises, and n is treated as real. The relative surplus of stages is sv = (n−mv)/mv. In the scaling theorem, x is V_DD and y is V_out, and the minimum total capacitance, reached at n = 2·mv, is C_min = (4·I_out/f)·(y−x)/x². In the stray-capacitance theorem, y is each node's capacitance to ground divided by C, and (1+y)·mv replaces mv in g.
-/

open Real

namespace TotalPumpingCapacitanceAndStageNumber

/-- The normalised total capacitance n²/(n − mv) equals 4·mv plus the term (n − 2·mv)²/(n − mv). -/
theorem total_capacitance_eq_four_m_add_excess (mv n : ℝ) (hmv : 0 < mv) (hn : 0 < n) (hne : n - mv ≠ 0) :
    n ^ 2 / (n - mv) = 4 * mv + (n - 2 * mv) ^ 2 / (n - mv) := by
  field_simp
  ring

/-- At fixed mv, the derivative of the normalised total capacitance with respect to the stage number vanishes at n = 2·mv. -/
theorem total_capacitance_stationary_at_two_m (mv : ℝ) (hmv : 0 < mv) (hne : 2 * mv - mv ≠ 0) :
    deriv (fun n ↦ n ^ 2 / (n - mv)) (2 * mv) = 0 := by
  have hder : HasDerivAt (fun n ↦ n ^ 2 / (n - mv)) _ (2 * mv) :=
    ((hasDerivAt_id' _).fun_pow 2).fun_div ((hasDerivAt_id' _).sub_const mv) (by positivity)
  rw [hder.deriv]
  ring

/-- For n = mv·(1 + sv) stages with a positive relative surplus sv, the normalised total capacitance equals mv·(1/sv + 2 + sv). -/
theorem total_capacitance_in_terms_of_stage_surplus (mv sv : ℝ) (hmv : 0 < mv) (hsv : 0 < sv) (hne : mv * (1 + sv) - mv ≠ 0) :
    (mv * (1 + sv)) ^ 2 / (mv * (1 + sv) - mv) = mv * (1 / sv + 2 + sv) := by
  grind

/-- At n = 2·mv, the efficiency (mv + 1)/(n + 1) equals 1/2 + 1/(2(2·mv + 1)). -/
theorem efficiency_at_two_m_stages (mv : ℝ) (hmv : 0 < mv) :
    (mv + 1) / (2 * mv + 1) = 1 / 2 + 1 / (2 * (2 * mv + 1)) := by
  field_simp
  ring

/-- Going from n to n + 1 stages at fixed mv changes the normalised total capacitance by (n(n + 1) − (2n + 1)·mv)/((n − mv)(n + 1 − mv)). -/
theorem capacitance_change_on_adding_one_stage (mv n : ℝ) (hmv : 0 < mv) (hn : 0 < n) (hne : n + 1 - mv ≠ 0) (hne1 : n - mv ≠ 0)
    (hne2 : (n - mv) * (n + 1 - mv) ≠ 0) :
    (n + 1) ^ 2 / (n + 1 - mv) - n ^ 2 / (n - mv) = (n * (n + 1) - (2 * n + 1) * mv) / ((n - mv) * (n + 1 - mv)) := by
  field_simp
  ring

/-- At mv = n(n + 1)/(2n + 1), the point where n and n + 1 stages need the same total capacitance, the value 2·mv equals n + 1/2 − 1/(4n + 2). -/
theorem two_m_at_equal_capacitance_point (n : ℝ) (hn : 0 < n) :
    2 * n * (n + 1) / (2 * n + 1) = n + 1 / 2 - 1 / (4 * n + 2) := by
  field_simp
  ring

/-- At mv = n(n + 1)/(2n + 1), the normalised total capacitance of the pump with n stages equals 2n + 1. -/
theorem total_capacitance_at_equal_capacitance_point (n : ℝ) (hn : 0 < n) (hne : n - n * (n + 1) / (2 * n + 1) ≠ 0) :
    n ^ 2 / (n - n * (n + 1) / (2 * n + 1)) = 2 * n + 1 := by
  grind

/-- At fixed supply x, the logarithmic derivative of (y − x)/x², and so of C_min, with respect to the logarithm of the output voltage y equals 1 + 1/mv at y = x·(1 + mv). -/
theorem min_capacitance_scaling_exponent_in_output_voltage (mv x : ℝ) (hmv : 0 < mv) (hx : 0 < x) (hne : (x * (1 + mv) - x) / x ^ 2 ≠ 0) :
    x * (1 + mv) * deriv (fun y ↦ (y - x) / x ^ 2) (x * (1 + mv)) / ((x * (1 + mv) - x) / x ^ 2) = 1 + 1 / mv := by
  have hder : HasDerivAt (fun y ↦ (y - x) / x ^ 2) _ (x * (1 + mv)) :=
    ((hasDerivAt_id' _).sub_const x).div_const (x ^ 2)
  rw [hder.deriv]
  grind

/-- At fixed n and mv, the ratio (n − mv)/(n − (1 + y)·mv) of the total pumping capacitance with stray capacitance to that without has derivative mv/(n − mv) with respect to the stray ratio y at y = 0. -/
theorem capacitance_ratio_slope_at_zero_stray_capacitance (mv n : ℝ) (hmv : 0 < mv) (hn : 0 < n) (hne : n - (1 + 0) * mv ≠ 0) (hne1 : n - mv ≠ 0) :
    deriv (fun y ↦ (n - mv) / (n - (1 + y) * mv)) 0 = mv / (n - mv) := by
  have hder : HasDerivAt (fun y ↦ (n - mv) / (n - (1 + y) * mv)) _ 0 :=
    (hasDerivAt_const _ (n - mv)).fun_div ((((hasDerivAt_id' _).const_add 1).mul_const mv).const_sub n) (by positivity)
  rw [hder.deriv]
  field_simp
  ring

end TotalPumpingCapacitanceAndStageNumber
